import Mathlib

/-!
# Landing shift of electrons on a charged mask below a grounded plate

Electrons cross a grounded plate at height z = Hs with speed vs and land on a mask at z = 0, whose static potential pattern deflects them, treated to first order and nonrelativistically. The gap has no space charge. For a sinusoidal pattern of wave number k, with y = k·Hs, the plate multiplies the landing shift at fixed surface potential by 1 − y/sinh y. The pattern may come from fixed surface charge on a dielectric of thickness bs and relative permittivity er, backed by a grounded conductor. Potential modes of unit surface amplitude are sinh(k(Hs − z))/sinh(k·Hs) in the gap and sinh(k(z + bs))/sinh(k·bs) in the dielectric. With a uniform potential offset, electrons land with vertical speed w·vs after the time T = 2Hs/(vs(1 + w)). The long-wave shift is then vs³T³(w + 3)/(24Hs) times the surface potential gradient over twice the beam voltage.
-/

open Real

namespace LandingShiftOfElectronsOnA

/-- For y > 0, the screening factor 1 − y/sinh y has the derivative (y cosh y − sinh y)/sinh² y with respect to y. -/
theorem screening_factor_derivative (y : ℝ) (hy : 0 < y) :
    deriv (fun y ↦ 1 - y / sinh y) y = (y * cosh y - sinh y) / (sinh y) ^ 2 := by
  have hder : HasDerivAt (fun y ↦ 1 - y / sinh y) _ y :=
    ((hasDerivAt_id' _).fun_div (hasDerivAt_id' _).sinh (by positivity)).const_sub 1
  rw [hder.deriv]
  ring

/-- For a potential mode of unit surface amplitude, the normal electric field just above the mask minus er times the normal field just below it equals k(coth(k·Hs) + er·coth(k·bs)). -/
theorem displacement_field_jump_of_unit_mode (k Hs bs er : ℝ) (hk : 0 < k) (hHs : 0 < Hs) (hbs : 0 < bs) (her : 0 < er) :
    (-deriv (fun z ↦ sinh (k * (Hs - z)) / sinh (k * Hs)) 0) + er * deriv (fun z ↦ sinh (k * (z + bs)) / sinh (k * bs)) 0 = k * (1 / tanh (k * Hs) + er / tanh (k * bs)) := by
  have hder1 : HasDerivAt (fun z ↦ sinh (k * (Hs - z)) / sinh (k * Hs)) _ 0 :=
    (((hasDerivAt_id' _).const_sub Hs).const_mul k).sinh.div_const (sinh (k * Hs))
  have hder2 : HasDerivAt (fun z ↦ sinh (k * (z + bs)) / sinh (k * bs)) _ 0 :=
    (((hasDerivAt_id' _).add_const bs).const_mul k).sinh.div_const (sinh (k * bs))
  rw [hder1.deriv, hder2.deriv]
  simp only [Real.sinh_eq, Real.cosh_eq, Real.tanh_eq_sinh_div_cosh]
  field_simp
  ring

/-- The parallel capacitance of gap and dielectric at the full gap, divided by its value at half the gap, equals 1/(1 + χ), where χ = bs/(bs + er·Hs). -/
theorem capacitance_ratio_on_halving_gap (Hs bs er : ℝ) (hHs : 0 < Hs) (hbs : 0 < bs) (her : 0 < er) :
    (1 / Hs + er / bs) / (2 / Hs + er / bs) = 1 / (1 + bs / (bs + er * Hs)) := by
  field_simp
  ring

/-- With the flight time T = 2Hs/(vs(1 + w)) inserted, the long-wave shift coefficient vs³T³(w + 3)/(24Hs) equals Hs²/6 times the factor 2(w + 3)/(1 + w)³. -/
theorem offset_shift_coefficient_in_terms_of_speed_ratio (Hs w vs : ℝ) (hHs : 0 < Hs) (hw : 0 < w) (hvs : 0 < vs) :
    vs ^ 3 * (2 * Hs / (vs * (1 + w))) ^ 3 * (w + 3) / (24 * Hs) = Hs ^ 2 / 6 * 2 * (w + 3) / (1 + w) ^ 3 := by
  field_simp
  ring

end LandingShiftOfElectronsOnA
